import Mathlib

/-!
# Fixed points and flow of the Bose–Fermi Kondo model

A spin 1/2 couples to conduction electrons and to three identical boson baths with spectrum proportional to g²ω^(1−ε), where 0 < ε < 1. In the theorems, ee is ε. J is the dimensionless Kondo coupling (exchange times density of states per spin), and u = g² is the squared dimensionless boson coupling. As the cutoff is lowered, Λ = Λ₀e^(−l), the perturbative flow equations, taken here as premises, are

dJ/dl = J(J − u), du/dl = u(ε − 2u − J²).

The fixed point L, where the spin decouples from the electrons, has J = 0 and u = ε/2. The critical point C has J = u = Js, with 2·Js + Js² = ε. At leading order in ε, the term J² in du/dl is dropped. Then u = ε/2 stays constant, and δ = 1 − ε/(2J) measures the deviation from the critical coupling J = ε/2.
-/

open Real

namespace FixedPointsAndFlowOfThe

/-- At the fixed point L (J = 0, u = ε/2), the derivative of the flow rate dJ/dl = J(J − u) with respect to J is −ε/2. -/
theorem kondo_flow_slope_at_decoupled_fixed_point (ee : ℝ) (hee : 0 < ee) :
    deriv (fun J ↦ J * (J - ee / 2)) 0 = (-ee) / 2 := by
  have hder : HasDerivAt (fun J ↦ J * (J - ee / 2)) _ 0 :=
    (hasDerivAt_id' _).fun_mul ((hasDerivAt_id' _).sub_const (ee / 2))
  rw [hder.deriv]
  ring

/-- At the fixed point L (J = 0, u = ε/2), the derivative of the flow rate du/dl = u(ε − 2u − J²) with respect to u is −ε. -/
theorem boson_flow_slope_at_decoupled_fixed_point (ee : ℝ) (hee : 0 < ee) :
    deriv (fun u ↦ u * (ee - 2 * u - 0 ^ 2)) (ee / 2) = -ee := by
  have hder : HasDerivAt (fun u ↦ u * (ee - 2 * u - 0 ^ 2)) _ (ee / 2) :=
    (hasDerivAt_id' _).fun_mul ((((hasDerivAt_id' _).const_mul 2).const_sub ee).sub_const (0 ^ 2))
  rw [hder.deriv]
  ring

/-- For ε > 0, the coupling Js = √(1 + ε) − 1 satisfies 2·Js + Js² = ε, the condition for the critical point C. -/
theorem critical_coupling_solves_fixed_point_condition (ee Js : ℝ) (hee : 0 < ee) (eJs : Js = √(1 + ee) - 1) :
    2 * Js + Js ^ 2 = ee := by
  subst eJs
  grind

/-- For J > 0 and δ = 1 − ε/(2J), the derivative dδ/dJ times the flow rate J(J − ε/2) at u = ε/2 equals (ε/2)·δ. -/
theorem deviation_from_critical_coupling_flows_linearly (J ee : ℝ) (hJ : 0 < J) (hee : 0 < ee) :
    deriv (fun J ↦ 1 - ee / (2 * J)) J * J * (J - ee / 2) = ee / 2 * (1 - ee / (2 * J)) := by
  have hder : HasDerivAt (fun J ↦ 1 - ee / (2 * J)) _ J :=
    ((hasDerivAt_const _ ee).fun_div ((hasDerivAt_id' _).const_mul 2) (by positivity)).const_sub 1
  rw [hder.deriv]
  field_simp
  ring

end FixedPointsAndFlowOfThe
